import Mathlib

/-!
# Emission lifetime of a triplet and a singlet in fast exchange

An emitter has three triplet sublevels of equal energy and one singlet state at an energy ΔE above them. Exchange between these four states is taken to be much faster than their decay, so their populations follow the Boltzmann distribution at temperature T. The emission decay rate is then the population-weighted mean of the decay rates of the states, and the emission lifetime is its reciprocal.

The total decay rates of the three sublevels to the ground state are p, q and r. B = exp(−ΔE/(k_B T)) is the Boltzmann factor of the singlet relative to the triplet, and tS is the singlet lifetime, so the singlet decays at the rate 1/tS. The triplet lifetime is 3/(p + q + r), written tT in the second theorem. In terms of these lifetimes, the emission lifetime is (3 + B)/(3/tT + B/tS).
-/

open Real

namespace EmissionLifetimeOfATripletAnd

/-- With the triplet lifetime 3/(p + q + r), the emission lifetime formula equals the reciprocal of the Boltzmann-weighted mean decay rate of the three sublevels and the singlet. -/
theorem lifetime_formula_eq_inverse_mean_decay_rate (p q r B tS : ℝ) (hp : 0 < p) (hq : 0 < q) (hr : 0 < r) (hB : 0 < B) (htS : 0 < tS) :
    (3 + B) / (3 / (3 / (p + q + r)) + B / tS) = 1 / ((p + q + r + B / tS) / (3 + B)) := by
  field_simp

/-- When the Boltzmann factor of the singlet is 3·tS/tT, which makes the triplet and singlet contributions to the decay equal, the emission lifetime is the arithmetic mean of the triplet and singlet lifetimes. -/
theorem lifetime_at_equal_contributions_eq_mean_of_lifetimes (tT tS : ℝ) (htT : 0 < tT) (htS : 0 < tS) :
    (3 + 3 * tS / tT) / (3 / tT + 3 * tS / tT / tS) = (tT + tS) / 2 := by
  field_simp
  ring

end EmissionLifetimeOfATripletAnd
